import Mathlib

/-!
# Rays of a Dirac electron in the WKB limit: velocity and rotation in a magnetic lens

At leading WKB order, a positive-energy Dirac electron in smooth fields follows classical rays, whose velocity is the momentum derivative of the energy. Here px, py, pz are the kinetic momentum components, cs is the speed of light, ms the mass, and En = √(cs²(px² + py² + pz²) + ms²cs⁴) the energy, including rest energy and excluding potential energy.

A model round magnetic lens has the axial field B(z) = B₀/(1 + z²/ℓ²), with peak B₀ and half width ℓ. For electrons of charge −e and momentum p arriving parallel to the axis, the paraxial ray pattern rotates by an angle θ with dθ/dz = κ = eB(z)/(2p). Here zz = z/ℓ is the scaled axial position, ks = eB₀ℓ/(2p) the dimensionless lens strength, and kaps = ℓκ = ks/(1 + zz²) the rotation rate per unit zz.
-/

open Real

namespace RaysOfADiracElectronIn

/-- The derivative of the relativistic energy with respect to pz, at fixed px and py, equals cs²·pz/En, the z component of the ray velocity. -/
theorem energy_derivative_eq_ray_velocity_z (px py pz cs ms En : ℝ) (hcs : 0 < cs) (hms : 0 < ms) (hne : En ≠ 0)
    (eEn : En = √(cs ^ 2 * (px ^ 2 + py ^ 2 + pz ^ 2) + ms ^ 2 * cs ^ 4)) :
    deriv (fun pz ↦ √(cs ^ 2 * (px ^ 2 + py ^ 2 + pz ^ 2) + ms ^ 2 * cs ^ 4)) pz = cs ^ 2 * pz / En := by
  subst eEn
  have hder : HasDerivAt (fun pz ↦ √(cs ^ 2 * (px ^ 2 + py ^ 2 + pz ^ 2) + ms ^ 2 * cs ^ 4)) _ pz :=
    (((((hasDerivAt_id' _).fun_pow 2).const_add (px ^ 2 + py ^ 2)).const_mul (cs ^ 2)).add_const (ms ^ 2 * cs ^ 4)).sqrt (by positivity)
  rw [hder.deriv]
  ring

/-- The angle θ = ks·(π/2 + arctan zz) has, with respect to zz, the derivative kaps = ks/(1 + zz²), the scaled rotation rate of the ray pattern in the lens. -/
theorem lens_rotation_angle_derivative_eq_rotation_rate (zz ks kaps : ℝ) (hks : 0 < ks) (hne : 1 + zz ^ 2 ≠ 0) (ekaps : kaps = ks / (1 + zz ^ 2)) :
    deriv (fun zz ↦ ks * (π / 2 + arctan zz)) zz = kaps := by
  subst ekaps
  have hder : HasDerivAt (fun zz ↦ ks * (π / 2 + arctan zz)) _ zz :=
    ((hasDerivAt_id' _).arctan.const_add (π / 2)).const_mul ks
  rw [hder.deriv]
  ring

end RaysOfADiracElectronIn
